import Mathlib

/-!
# Sensitivity of the lattice-matching ratio of BInGaN on GaN

A wurtzite alloy BᵧInₓGa₁₋ₓ₋ᵧN is grown on GaN along the c axis, where x and y are the indium and boron fractions of the cation sites. The basal lattice constants of the unstrained binaries are ain for InN, aga for GaN and abn for wurtzite BN, all at one temperature. By Vegard's law, the basal constant of the unstrained alloy is the average of these three, weighted by site fractions. For x > 0 and aga ≠ abn, it equals that of GaN when the boron-to-indium ratio y/x is (ain − aga)/(aga − abn), the matching ratio. The theorems give derivatives of this ratio with respect to one lattice constant, with the other two held fixed.
-/

open Real

namespace SensitivityOfTheLatticeMatchingRatio

/-- The derivative of the matching ratio with respect to the BN lattice constant is the difference between the InN and GaN constants, divided by the square of the difference between the GaN and BN constants. -/
theorem deriv_matching_ratio_wrt_bn_lattice_constant (ain aga abn : ℝ) (hain : 0 < ain) (haga : 0 < aga) (habn : 0 < abn)
    (hne : aga - abn ≠ 0) (hne1 : (aga - abn) ^ 2 ≠ 0) :
    deriv (fun abn ↦ (ain - aga) / (aga - abn)) abn = (ain - aga) / (aga - abn) ^ 2 := by
  have hder : HasDerivAt (fun abn ↦ (ain - aga) / (aga - abn)) _ abn :=
    (hasDerivAt_const _ (ain - aga)).fun_div ((hasDerivAt_id' _).const_sub aga) hne
  rw [hder.deriv]
  ring

/-- The derivative of the matching ratio with respect to the GaN lattice constant is minus the difference between the InN and BN constants, divided by the square of the difference between the GaN and BN constants. -/
theorem deriv_matching_ratio_wrt_gan_lattice_constant (ain aga abn : ℝ) (hain : 0 < ain) (haga : 0 < aga) (habn : 0 < abn)
    (hne : aga - abn ≠ 0) (hne1 : (aga - abn) ^ 2 ≠ 0) :
    deriv (fun aga ↦ (ain - aga) / (aga - abn)) aga = (-(ain - abn)) / (aga - abn) ^ 2 := by
  have hder : HasDerivAt (fun aga ↦ (ain - aga) / (aga - abn)) _ aga :=
    ((hasDerivAt_id' _).const_sub ain).fun_div ((hasDerivAt_id' _).sub_const abn) hne
  rw [hder.deriv]
  ring

end SensitivityOfTheLatticeMatchingRatio
